import Mathlib

/-!
# Oxide thickness on a crystal during polishing

In a model of chemical-mechanical polishing, a flat crystal oxidises while a pad abrades the oxide. The run starts on a bare crystal. The pad removes oxide thickness at the constant rate R1, and a film of thickness h grows at the rate G1 · exp(−h/lam1). Here G1 is the growth rate of the oxide thickness on the bare crystal, and lam1 is the length over which growth slows by a factor e. The time since the start is t1, and u1 is the value of exp(h/lam1) at that time. The solution considered is h = lam1 · ln u1 with u1 = G1/R1 − (G1/R1 − 1) · exp(−R1 · t1/lam1).
-/

open Real

namespace OxideThicknessOnACrystalDuring

/-- At any time after the start, the time derivative of the oxide thickness given by the solution is the growth rate G1/u1 minus the removal rate R1. -/
theorem oxide_thickness_rate_eq_growth_sub_removal (G1 R1 lam1 t1 u1 : ℝ) (hG1 : 0 < G1) (hR1 : 0 < R1) (hlam1 : 0 < lam1) (ht1 : 0 < t1)
    (hne : u1 ≠ 0) (eu1 : u1 = G1 / R1 - (G1 / R1 - 1) * exp ((-R1) * t1 / lam1)) :
    deriv (fun t1 ↦ lam1 * log (G1 / R1 - (G1 / R1 - 1) * exp ((-R1) * t1 / lam1))) t1 = G1 / u1 - R1 := by
  subst eu1
  have hder : HasDerivAt (fun t1 ↦ lam1 * log (G1 / R1 - (G1 / R1 - 1) * exp ((-R1) * t1 / lam1))) _ t1 :=
    ((((((hasDerivAt_id' _).const_mul (-R1)).div_const lam1).exp.const_mul (G1 / R1 - 1)).const_sub (G1 / R1)).log (by positivity)).const_mul lam1
  rw [hder.deriv]
  grind

/-- At time zero the solution's expression for exp(h/lam1) equals 1, the value for a bare crystal. -/
theorem exp_scaled_thickness_at_start_eq_one (G1 R1 lam1 : ℝ) (hG1 : 0 < G1) (hR1 : 0 < R1) (hlam1 : 0 < lam1) :
    G1 / R1 - (G1 / R1 - 1) * exp ((-R1) * 0 / lam1) = 1 := by
  norm_num

end OxideThicknessOnACrystalDuring
